import Mathlib

/-!
# Length derivative of the pendulum Hamiltonian and the tension of the cord

A point mass ms swings without friction in a vertical plane on a massless, inextensible cord, drawn in at constant speed through a fixed suspension point. Here l is the free cord length, gs the gravitational acceleration, th the angle from the vertical in radians, and p the angular momentum about the suspension point, so the angular velocity is p/(ms·l²). The swing Hamiltonian is taken to be H = Kin + Ufull, with kinetic energy of the swing Kin = p²/(2·ms·l²) and potential energy Ufull = ms·gs·l·(1 − cos th), without the small-angle approximation. The derivative ∂H/∂l is taken at fixed th and p. The cord tension, taken as given by the radial equation of motion at constant hoisting speed, is ms·gs·cos th + ms·l·(p/(ms·l²))². Both theorems assume that l, p, th, ms and gs are positive.
-/

open Real

namespace LengthDerivativeOfThePendulumHamiltonian

/-- At fixed angle and angular momentum, the derivative of the swing Hamiltonian with respect to the cord length is ∂H/∂l = (Ufull − 2·Kin)/l. -/
theorem hamiltonian_length_derivative_in_terms_of_energies (l p th ms gs Kin Ufull : ℝ) (hl : 0 < l) (hp : 0 < p) (hth : 0 < th) (hms : 0 < ms)
    (hgs : 0 < gs) (eKin : Kin = p ^ 2 / (2 * ms * l ^ 2))
    (eUfull : Ufull = ms * gs * l * (1 - cos th)) :
    deriv (fun l ↦ p ^ 2 / (2 * ms * l ^ 2) + ms * gs * l * (1 - cos th)) l = (Ufull - 2 * Kin) / l := by
  subst eUfull eKin
  have hder : HasDerivAt (fun l ↦ p ^ 2 / (2 * ms * l ^ 2) + ms * gs * l * (1 - cos th)) _ l :=
    ((hasDerivAt_const _ (p ^ 2)).fun_div (((hasDerivAt_id' _).fun_pow 2).const_mul (2 * ms)) (by positivity)).fun_add (((hasDerivAt_id' _).const_mul (ms * gs)).mul_const (1 - cos th))
  rw [hder.deriv]
  field_simp
  ring

/-- The expression for the cord tension, the component of the weight along the cord plus the centripetal term, equals the weight ms·gs minus ∂H/∂l. -/
theorem tension_eq_weight_sub_hamiltonian_length_derivative (l p th ms gs : ℝ) (hl : 0 < l) (hp : 0 < p) (hth : 0 < th) (hms : 0 < ms) (hgs : 0 < gs) :
    ms * gs * cos th + ms * l * (p / (ms * l ^ 2)) ^ 2 = ms * gs - deriv (fun l ↦ p ^ 2 / (2 * ms * l ^ 2) + ms * gs * l * (1 - cos th)) l := by
  have hder : HasDerivAt (fun l ↦ p ^ 2 / (2 * ms * l ^ 2) + ms * gs * l * (1 - cos th)) _ l :=
    ((hasDerivAt_const _ (p ^ 2)).fun_div (((hasDerivAt_id' _).fun_pow 2).const_mul (2 * ms)) (by positivity)).fun_add (((hasDerivAt_id' _).const_mul (ms * gs)).mul_const (1 - cos th))
  rw [hder.deriv]
  ring

end LengthDerivativeOfThePendulumHamiltonian
